import Mathlib

/-!
# Geometry and focal length of a melted resist microlens

A resist cylinder of radius a and thickness t is melted on a flat plate. Its volume is conserved, its rim stays pinned at radius a, its surface tension is uniform, and gravity is neglected. It takes the shape of lowest energy, a spherical cap lower than a hemisphere, and keeps it on solidifying.

In the theorems, a is the radius of the cap's base, h is the height of its apex above the plate, and n is the refractive index of the resist. The theorems use three expressions from this model: the radius of curvature R = (a² + h²)/(2h), the original thickness t = h/2 + h³/(6a²) given by volume conservation, and the paraxial focal length in air f = R/(n − 1) = (a² + h²)/[2h(n − 1)]. The hemisphere corresponds to h = a.
-/

open Real

namespace GeometryAndFocalLengthOfA

/-- For positive a and h, the radius of curvature R = (a² + h²)/(2h) satisfies (R − h)² = R² − a², the condition for the sphere to pass through the rim. -/
theorem curvature_radius_satisfies_rim_relation (a h : ℝ) (ha : 0 < a) (hh : 0 < h) :
    ((a ^ 2 + h ^ 2) / (2 * h) - h) ^ 2 = ((a ^ 2 + h ^ 2) / (2 * h)) ^ 2 - a ^ 2 := by
  field_simp
  ring

/-- At the hemisphere height h = a, the expression h/2 + h³/(6a²) for the original resist thickness equals 2a/3. -/
theorem resist_thickness_at_hemisphere (a : ℝ) (ha : 0 < a) :
    a / 2 + a ^ 3 / (6 * a ^ 2) = 2 * a / 3 := by
  field_simp
  ring

/-- For positive a and h, the ratio of the apex height h to the original thickness t = h/2 + h³/(6a²) is 6a²/(3a² + h²). -/
theorem ratio_of_apex_height_to_resist_thickness (a h : ℝ) (ha : 0 < a) (hh : 0 < h) :
    h / (h / 2 + h ^ 3 / (6 * a ^ 2)) = 6 * a ^ 2 / (3 * a ^ 2 + h ^ 2) := by
  field_simp
  ring

/-- At fixed base radius a, the derivative of the radius of curvature R = (a² + h²)/(2h) with respect to the apex height h is (h² − a²)/(2h²), for h > 0. -/
theorem derivative_of_curvature_radius_wrt_apex_height (a h : ℝ) (ha : 0 < a) (hh : 0 < h) :
    deriv (fun h ↦ (a ^ 2 + h ^ 2) / (2 * h)) h = (h ^ 2 - a ^ 2) / (2 * h ^ 2) := by
  have hder : HasDerivAt (fun h ↦ (a ^ 2 + h ^ 2) / (2 * h)) _ h :=
    (((hasDerivAt_id' _).fun_pow 2).const_add (a ^ 2)).fun_div ((hasDerivAt_id' _).const_mul 2) (by positivity)
  rw [hder.deriv]
  ring

/-- At the hemisphere height h = a, the expression (a² + h²)/[2h(n − 1)] for the paraxial focal length equals a/(n − 1), for a positive index n ≠ 1. -/
theorem paraxial_focal_length_at_hemisphere (a n : ℝ) (ha : 0 < a) (hn : 0 < n) (hne : 2 * a * (n - 1) ≠ 0) (hne1 : n - 1 ≠ 0) :
    (a ^ 2 + a ^ 2) / (2 * a * (n - 1)) = a / (n - 1) := by
  field_simp
  ring

end GeometryAndFocalLengthOfA
